import Mathlib

/-!
# Circularly polarised light at normal incidence: helicity at an interface and fields before a mirror

A circularly polarised plane wave of positive helicity falls normally on a plane surface.

First, the surface separates lossless media with impedances Z₁ (incident side) and Z₂. Here zt = Z₂/Z₁, and rz and tz are the reflection and transmission amplitudes, whose formulas are assumed. Helicity per unit energy has equal magnitude in all three waves; transmission keeps its sign and reflection reverses it.

Second, vacuum fills z < 0 before a metal mirror with reflection amplitude −q·exp(i·dd), so q is its modulus. Further, t is time, v the speed of light, kk the wavenumber and E0 the incident amplitude. With phases α = kk·z − v·kk·t and β = −kk·z − v·kk·t + dd, the total electric field E and magnetic field B have components

Ex = E0(cos α − q cos β)/√2,
Ey = −E0(sin α − q sin β)/√2,
v·Bx = E0(sin α + q sin β)/√2,
v·By = E0(cos α + q cos β)/√2.
-/

open Real

namespace CircularlyPolarisedLightAtNormalIncidence

/-- For rz = (zt − 1)/(zt + 1) and tz = 2·zt/(zt + 1), the transmitted energy fraction tz²/zt minus the reflected fraction rz² equals 1 − 2·rz². This difference is the ratio of outgoing to incoming helicity. -/
theorem outgoing_helicity_ratio_at_interface (zt rz tz : ℝ) (hzt : 0 < zt) (erz : rz = (zt - 1) / (zt + 1))
    (etz : tz = 2 * zt / (zt + 1)) :
    tz ^ 2 / zt - rz ^ 2 = 1 - 2 * rz ^ 2 := by
  subst etz erz
  field_simp
  ring

/-- The sum of the incident and reflected waves in front of the mirror satisfies the x component of Faraday's law, ∂Ey/∂z = (1/v)·∂(v·Bx)/∂t. -/
theorem mirror_field_satisfies_faraday_law_x (z t dd v kk E0 q : ℝ) (hv : 0 < v) (hkk : 0 < kk) (hE0 : 0 < E0) (hq : 0 < q) :
    deriv (fun z ↦ (-E0) * (sin (kk * z - v * kk * t) - q * sin ((-kk) * z - v * kk * t + dd)) / √2) z = deriv (fun t ↦ E0 * (sin (kk * z - v * kk * t) + q * sin ((-kk) * z - v * kk * t + dd)) / √2) t / v := by
  have hder1 : HasDerivAt (fun z ↦ (-E0) * (sin (kk * z - v * kk * t) - q * sin ((-kk) * z - v * kk * t + dd)) / √2) _ z :=
    (((((hasDerivAt_id' _).const_mul kk).sub_const (v * kk * t)).sin.fun_sub (((((hasDerivAt_id' _).const_mul (-kk)).sub_const (v * kk * t)).add_const dd).sin.const_mul q)).const_mul (-E0)).div_const (√2)
  have hder2 : HasDerivAt (fun t ↦ E0 * (sin (kk * z - v * kk * t) + q * sin ((-kk) * z - v * kk * t + dd)) / √2) _ t :=
    (((((hasDerivAt_id' _).const_mul (v * kk)).const_sub (kk * z)).sin.fun_add (((((hasDerivAt_id' _).const_mul (v * kk)).const_sub ((-kk) * z)).add_const dd).sin.const_mul q)).const_mul E0).div_const (√2)
  rw [hder1.deriv, hder2.deriv]
  field_simp
  ring

/-- The sum of the incident and reflected waves in front of the mirror satisfies the y component of Faraday's law, ∂Ex/∂z = −(1/v)·∂(v·By)/∂t. -/
theorem mirror_field_satisfies_faraday_law_y (z t dd v kk E0 q : ℝ) (hv : 0 < v) (hkk : 0 < kk) (hE0 : 0 < E0) (hq : 0 < q) :
    deriv (fun z ↦ E0 * (cos (kk * z - v * kk * t) - q * cos ((-kk) * z - v * kk * t + dd)) / √2) z = (-deriv (fun t ↦ E0 * (cos (kk * z - v * kk * t) + q * cos ((-kk) * z - v * kk * t + dd)) / √2) t) / v := by
  have hder1 : HasDerivAt (fun z ↦ E0 * (cos (kk * z - v * kk * t) - q * cos ((-kk) * z - v * kk * t + dd)) / √2) _ z :=
    (((((hasDerivAt_id' _).const_mul kk).sub_const (v * kk * t)).cos.fun_sub (((((hasDerivAt_id' _).const_mul (-kk)).sub_const (v * kk * t)).add_const dd).cos.const_mul q)).const_mul E0).div_const (√2)
  have hder2 : HasDerivAt (fun t ↦ E0 * (cos (kk * z - v * kk * t) + q * cos ((-kk) * z - v * kk * t + dd)) / √2) _ t :=
    (((((hasDerivAt_id' _).const_mul (v * kk)).const_sub (kk * z)).cos.fun_add (((((hasDerivAt_id' _).const_mul (v * kk)).const_sub ((-kk) * z)).add_const dd).cos.const_mul q)).const_mul E0).div_const (√2)
  rw [hder1.deriv, hder2.deriv]
  field_simp
  ring

end CircularlyPolarisedLightAtNormalIncidence
